import Mathlib

/-!
# Precipitate coarsening under a sinusoidal thermal cycle: identities for the Arrhenius exponent

Precipitates of mean radius r in a solder joint are assumed to coarsen as d(r³)/dt = K(T), with the Arrhenius rate K(T) = K₀ exp[−Q/(RT)]. The prefactor K₀ and molar activation energy Q are positive constants, and R is the gas constant. The absolute temperature is uniform and cycles as T = Tₘ + A cos θ, with phase θ = ωt and 0 < A < Tₘ.

The symbols are ee = A/Tₘ, bs = Q/(RTₘ) and xs = bs·ee = QA/(RTₘ²). In the first two theorems, ph is the phase θ. In the next three, ph is the angle φ defined by cos θ = (cos φ − ee)/(1 − ee cos φ).

The theorems are algebra and calculus steps toward the cycle average of K(T)/K(Tₘ). They assume positive variables and nonzero denominators.
-/

open Real

namespace PrecipitateCoarseningUnderASinusoidalThermal

/-- At phase ph of the cycle, the exponent of the rate ratio K(T)/K(Tₘ), bs − bs/(1 + ee cos ph), equals bs·ee cos ph/(1 + ee cos ph). -/
theorem arrhenius_exponent_as_single_fraction (bs ee ph : ℝ) (hbs : 0 < bs) (hee : 0 < ee) (hph : 0 < ph) (hne : 1 + ee * cos ph ≠ 0) :
    bs - bs / (1 + ee * cos ph) = bs * ee * cos ph / (1 + ee * cos ph) := by
  field_simp
  ring

/-- The exponent xs cos ph/(1 + ee cos ph) equals the part xs cos ph, linear in the temperature excursion, minus the remainder xs·ee cos² ph/(1 + ee cos ph). -/
theorem arrhenius_exponent_eq_linear_part_sub_remainder (xs ee ph : ℝ) (hxs : 0 < xs) (hee : 0 < ee) (hph : 0 < ph) (hne : 1 + ee * cos ph ≠ 0) :
    xs * cos ph / (1 + ee * cos ph) = xs * cos ph - xs * ee * (cos ph) ^ 2 / (1 + ee * cos ph) := by
  grind

/-- With cos θ = (cos ph − ee)/(1 − ee cos ph), the temperature ratio T/Tₘ = 1 + ee cos θ equals (1 − ee²)/(1 − ee cos ph). -/
theorem temperature_ratio_in_substituted_angle (ee ph : ℝ) (hee : 0 < ee) (hph : 0 < ph) (hne : 1 - ee * cos ph ≠ 0) :
    1 + ee * (cos ph - ee) / (1 - ee * cos ph) = (1 - ee ^ 2) / (1 - ee * cos ph) := by
  field_simp
  ring

/-- The derivative of cos θ = (cos ph − ee)/(1 − ee cos ph) with respect to ph is −(1 − ee²) sin ph/(1 − ee cos ph)². -/
theorem deriv_phase_cosine_wrt_substituted_angle (ee ph : ℝ) (hee : 0 < ee) (hph : 0 < ph) (hne : 1 - ee * cos ph ≠ 0)
    (hne1 : (1 - ee * cos ph) ^ 2 ≠ 0) :
    deriv (fun ph ↦ (cos ph - ee) / (1 - ee * cos ph)) ph = (-(1 - ee ^ 2)) * sin ph / (1 - ee * cos ph) ^ 2 := by
  have hder : HasDerivAt (fun ph ↦ (cos ph - ee) / (1 - ee * cos ph)) _ ph :=
    ((hasDerivAt_id' _).cos.sub_const ee).fun_div (((hasDerivAt_id' _).cos.const_mul ee).const_sub 1) hne
  rw [hder.deriv]
  ring

/-- With cos θ = (cos ph − ee)/(1 − ee cos ph), the exponent xs cos θ/(1 + ee cos θ) equals xs (cos ph − ee)/(1 − ee²). -/
theorem arrhenius_exponent_in_substituted_angle (xs ee ph : ℝ) (hxs : 0 < xs) (hee : 0 < ee) (hph : 0 < ph)
    (hne : 1 + ee * (cos ph - ee) / (1 - ee * cos ph) ≠ 0) (hne1 : 1 - ee * cos ph ≠ 0)
    (hne2 : 1 - ee ^ 2 ≠ 0) :
    xs * ((cos ph - ee) / (1 - ee * cos ph)) / (1 + ee * (cos ph - ee) / (1 - ee * cos ph)) = xs * (cos ph - ee) / (1 - ee ^ 2) := by
  grind

/-- With y = xs/(1 − ee²), the combination y − xs − ee·y, which is the exponent in an upper bound on the cycle-averaged rate, equals −xs·ee/(1 + ee). -/
theorem mean_rate_upper_bound_exponent_simplifies (xs ee : ℝ) (hxs : 0 < xs) (hee : 0 < ee) (hne : 1 - ee ^ 2 ≠ 0) :
    xs / (1 - ee ^ 2) - xs - ee * xs / (1 - ee ^ 2) = (-xs) * ee / (1 + ee) := by
  field_simp
  ring

end PrecipitateCoarseningUnderASinusoidalThermal
